import Mathlib

/-!
# Space-charge-limited current: the Mott–Gurney field and the weight for a small mobility change

A planar film of thickness t at voltage V carries a steady drift current of one kind of carrier, with zero field at the injecting contact x = 0. The symbol xi = x/t is the scaled position, f = Ft/V is the scaled field magnitude F, and primes denote d/dxi. For constant mobility, Gauss's law and the drift law give f·f′ = (9/8)R, where R is the current density divided by its Mott–Gurney value. The symbol f0 = (3/2)√xi is the unperturbed scaled field, belonging to R = 1.

For a small change of mobility, such as the Poole–Frenkel correction, the linearised equation is multiplied by a weight w and integrated by parts. At fixed voltage, the remaining integral over the field correction vanishes if w′·f0 is constant. The weight used is w = 3(1 − √xi).
-/

open Real

namespace SpaceChargeLimitedCurrentTheMott

/-- For xi > 0, the unperturbed scaled field f0 = (3/2)√xi times its derivative with respect to xi equals 9/8. It thus satisfies the constant-mobility equation with R = 1. -/
theorem unperturbed_field_times_gradient_eq_nine_eighths (xi f0 : ℝ) (hxi : 0 < xi) (ef0 : f0 = 3 / 2 * √xi) :
    f0 * deriv (fun xi ↦ 3 / 2 * √xi) xi = 9 / 8 := by
  subst ef0
  have hder : HasDerivAt (fun xi ↦ 3 / 2 * √xi) _ xi :=
    ((hasDerivAt_id' _).sqrt (by positivity)).const_mul (3 / 2)
  rw [hder.deriv]
  field_simp
  ring

/-- For xi > 0, the derivative of the weight 3(1 − √xi) with respect to xi, times the unperturbed scaled field f0 = (3/2)√xi, equals the constant −9/4. -/
theorem weight_gradient_times_unperturbed_field_is_constant (xi f0 : ℝ) (hxi : 0 < xi) (ef0 : f0 = 3 / 2 * √xi) :
    deriv (fun xi ↦ 3 * (1 - √xi)) xi * f0 = (-9) / 4 := by
  subst ef0
  have hder : HasDerivAt (fun xi ↦ 3 * (1 - √xi)) _ xi :=
    (((hasDerivAt_id' _).sqrt (by positivity)).const_sub 1).const_mul 3
  rw [hder.deriv]
  field_simp
  ring

end SpaceChargeLimitedCurrentTheMott
